import Mathlib

/-!
# Diffusion error of the transpiration method at low flow

Carrier gas with dilute vapour flows steadily at uniform velocity v through a capillary of length Ls, diameter ds, temperature Ts and total pressure Ps, without wall deposition. The vapour has constant diffusivity Ds. Its concentration c at distance x from the entrance is the saturation value c0 at x = 0 and zero at x = Ls. The constant flux J = v·c − Ds·dc/dx gives the profile c(x) = c0·(1 − exp(−v(Ls − x)/Ds))/(1 − exp(−v·Ls/Ds)). The ratio of apparent to equilibrium vapour pressure is J/(v·c0), and u = v·Ls/Ds is the Péclet number.

For ideal gases at fixed molar carrier flow, the volume flow is proportional to Ts/Ps, and the hard-sphere Chapman–Enskog diffusivity to Ts·√Ts/Ps. With cross section π·ds²/4, the Péclet number is then, up to a constant factor, (Ts/Ps)·Ls/((Ts·√Ts/Ps)·π·ds²/4), the expression inside the logarithms.
-/

open Real

namespace DiffusionErrorOfTheTranspirationMethod

/-- The concentration profile takes the saturation value c0 at the entrance, x = 0. -/
theorem concentration_at_entrance_eq_saturation (v Ds Ls c0 : ℝ) (hv : 0 < v) (hDs : 0 < Ds) (hLs : 0 < Ls) (hc0 : 0 < c0)
    (hne : 1 - exp ((-v) * Ls / Ds) ≠ 0) :
    c0 * (1 - exp ((-v) * (Ls - 0) / Ds)) / (1 - exp ((-v) * Ls / Ds)) = c0 := by
  grind

/-- The concentration profile vanishes at the exit, x = Ls. -/
theorem concentration_at_exit_eq_zero (v Ds Ls c0 : ℝ) (hv : 0 < v) (hDs : 0 < Ds) (hLs : 0 < Ls) (hc0 : 0 < c0)
    (hne : 1 - exp ((-v) * Ls / Ds) ≠ 0) :
    c0 * (1 - exp ((-v) * (Ls - Ls) / Ds)) / (1 - exp ((-v) * Ls / Ds)) = 0 := by
  norm_num

/-- For the concentration profile, the sum of the convective and diffusive fluxes, v·c − Ds·dc/dx, equals v·c0/(1 − exp(−v·Ls/Ds)) at every x > 0. -/
theorem total_flux_of_profile_is_constant (x v Ds Ls c0 : ℝ) (hx : 0 < x) (hv : 0 < v) (hDs : 0 < Ds) (hLs : 0 < Ls) (hc0 : 0 < c0)
    (hne : 1 - exp ((-v) * Ls / Ds) ≠ 0) :
    v * c0 * (1 - exp ((-v) * (Ls - x) / Ds)) / (1 - exp ((-v) * Ls / Ds)) - Ds * deriv (fun x ↦ c0 * (1 - exp ((-v) * (Ls - x) / Ds)) / (1 - exp ((-v) * Ls / Ds))) x = v * c0 / (1 - exp ((-v) * Ls / Ds)) := by
  have hder : HasDerivAt (fun x ↦ c0 * (1 - exp ((-v) * (Ls - x) / Ds)) / (1 - exp ((-v) * Ls / Ds))) _ x :=
    ((((((hasDerivAt_id' _).const_sub Ls).const_mul (-v)).div_const Ds).exp.const_sub 1).const_mul c0).div_const (1 - exp ((-v) * Ls / Ds))
  rw [hder.deriv]
  field_simp
  ring

/-- For a positive Péclet number u, the relative error of the apparent pressure, 1/(1 − exp(−u)) − 1, equals 1/(exp(u) − 1). -/
theorem relative_error_eq_inv_exp_peclet_sub_one (u : ℝ) (hu : 0 < u) (hne : 1 - exp (-u) ≠ 0) (hne1 : exp u - 1 ≠ 0) :
    1 / (1 - exp (-u)) - 1 = 1 / (exp u - 1) := by
  simp only [Real.exp_add, Real.exp_sub, Real.exp_neg]
  field_simp
  ring

/-- At fixed molar carrier flow, the logarithm of the Péclet number has zero derivative with respect to the total pressure Ps. -/
theorem log_peclet_pressure_derivative_eq_zero (Ls Ts Ps ds : ℝ) (hLs : 0 < Ls) (hTs : 0 < Ts) (hPs : 0 < Ps) (hds : 0 < ds) :
    deriv (fun Ps ↦ log (Ts / Ps * Ls / (Ts * √Ts / Ps * π * ds ^ 2 / 4))) Ps = 0 := by
  have hder : HasDerivAt (fun Ps ↦ log (Ts / Ps * Ls / (Ts * √Ts / Ps * π * ds ^ 2 / 4))) _ Ps :=
    ((((hasDerivAt_const _ Ts).fun_div (hasDerivAt_id' _) (by positivity)).mul_const Ls).fun_div (((((hasDerivAt_const _ (Ts * √Ts)).fun_div (hasDerivAt_id' _) (by positivity)).mul_const π).mul_const (ds ^ 2)).div_const 4) (by positivity)).log (by positivity)
  rw [hder.deriv]
  ring

/-- At fixed molar carrier flow, the temperature Ts times the derivative of the logarithm of the Péclet number with respect to Ts is −1/2. -/
theorem peclet_temperature_exponent_eq_neg_half (Ls Ts Ps ds : ℝ) (hLs : 0 < Ls) (hTs : 0 < Ts) (hPs : 0 < Ps) (hds : 0 < ds) :
    Ts * deriv (fun Ts ↦ log (Ts / Ps * Ls / (Ts * √Ts / Ps * π * ds ^ 2 / 4))) Ts = (-1) / 2 := by
  have hder : HasDerivAt (fun Ts ↦ log (Ts / Ps * Ls / (Ts * √Ts / Ps * π * ds ^ 2 / 4))) _ Ts :=
    ((((hasDerivAt_id' _).div_const Ps).mul_const Ls).fun_div ((((((hasDerivAt_id' _).fun_mul ((hasDerivAt_id' _).sqrt (by positivity))).div_const Ps).mul_const π).mul_const (ds ^ 2)).div_const 4) (by positivity)).log (by positivity)
  rw [hder.deriv]
  field_simp
  rw [Real.sq_sqrt (by positivity)]
  ring

/-- At fixed molar carrier flow, the capillary diameter ds times the derivative of the logarithm of the Péclet number with respect to ds is −2. -/
theorem peclet_diameter_exponent_eq_neg_two (Ls Ts Ps ds : ℝ) (hLs : 0 < Ls) (hTs : 0 < Ts) (hPs : 0 < Ps) (hds : 0 < ds) :
    ds * deriv (fun ds ↦ log (Ts / Ps * Ls / (Ts * √Ts / Ps * π * ds ^ 2 / 4))) ds = -2 := by
  have hder : HasDerivAt (fun ds ↦ log (Ts / Ps * Ls / (Ts * √Ts / Ps * π * ds ^ 2 / 4))) _ ds :=
    ((hasDerivAt_const _ (Ts / Ps * Ls)).fun_div ((((hasDerivAt_id' _).fun_pow 2).const_mul (Ts * √Ts / Ps * π)).div_const 4) (by positivity)).log (by positivity)
  rw [hder.deriv]
  field_simp
  ring

end DiffusionErrorOfTheTranspirationMethod
